import Mathlib

/-!
# Spring model of a coherent layer on a cubic substrate

A layer grows coherently on the (001) face of a cubic substrate. It is modelled with one atom per cubic cell, springs of stiffness A along the cell edges and springs of stiffness B along the face diagonals. All springs are unstretched in the relaxed cube of side b, and their elongations are taken to first order in strain.

For two atomic planes parallel to the surface, a1 is the in-plane period, fixed by the substrate, and cc is the gap between the planes. The layer energy is the part of the spring energy per atom of the lower plane that depends on cc. In the bulk of the same spring lattice, p is the in-plane strain and z the perpendicular strain, both relative to the relaxed cube.
-/

open Real

namespace SpringModelOfACoherentLayer

/-- The derivative of the layer energy with respect to the gap cc is A + 2B times the difference between cc and b + 2B(b − a1)/(A + 2B). -/
theorem deriv_layer_energy_eq_stiffness_mul_gap_deviation (A B a1 b cc : ℝ) (hA : 0 < A) (hB : 0 < B) (ha1 : 0 < a1) (hb : 0 < b) (hcc : 0 < cc) :
    deriv (fun cc ↦ A / 2 * (cc - b) ^ 2 + B * (a1 + cc - 2 * b) ^ 2) cc = (A + 2 * B) * (cc - (b + 2 * B * (b - a1) / (A + 2 * B))) := by
  have hder : HasDerivAt (fun cc ↦ A / 2 * (cc - b) ^ 2 + B * (a1 + cc - 2 * b) ^ 2) _ cc :=
    ((((hasDerivAt_id' _).sub_const b).fun_pow 2).const_mul (A / 2)).fun_add (((((hasDerivAt_id' _).const_add a1).sub_const (2 * b)).fun_pow 2).const_mul B)
  rw [hder.deriv]
  field_simp
  ring

/-- The bulk spring energy per cell, divided by the square of the relaxed cube side, equals the shear-free elastic energy expression of a cubic crystal with A + 2B in the place of C₁₁ and B in the place of C₁₂. -/
theorem spring_energy_eq_cubic_elastic_form (p z A B : ℝ) (hA : 0 < A) (hB : 0 < B) :
    A / 2 * (2 * p ^ 2 + z ^ 2) + B / 2 * (2 * (√2 * p) ^ 2 + 4 * ((p + z) / √2) ^ 2) = (A + 2 * B) / 2 * (2 * p ^ 2 + z ^ 2) + B * (p ^ 2 + 2 * p * z) := by
  grind

end SpringModelOfACoherentLayer
